import Mathlib

/-!
# Temperature sensitivity of the removal in wafer etching

A wafer is etched on both faces for a time ts. In reaction-limited etching each face recedes at the Arrhenius rate Ap·exp(−En/(ks·Ts)), with temperature-independent prefactor Ap and activation energy per particle En, Boltzmann's constant ks and absolute temperature Ts. The removal, the thickness lost from both faces together, is 2·ts times this rate. The hottest and coldest points are held at Ts(1 ± u), where Ts is the midpoint temperature and u = ΔT/(2·Ts) for the full temperature difference ΔT; g = En/(ks·Ts).

When transport matters, etchant is consumed with flux ksurf × (surface concentration) and supplied with an equal flux kmass × (bath concentration − surface concentration). There Ap and En are the Arrhenius prefactor and activation energy of the surface reaction coefficient ksurf, and Bp and Ems are those of the mass-transfer coefficient kmass.
-/

open Real

namespace TemperatureSensitivityOfTheRemovalIn

/-- At fixed etch time, the derivative of the logarithm of the reaction-limited removal with respect to the temperature Ts is En/(ks·Ts²). -/
theorem log_removal_temperature_derivative (Ts En ks Ap ts : ℝ) (hTs : 0 < Ts) (hEn : 0 < En) (hks : 0 < ks) (hAp : 0 < Ap)
    (hts : 0 < ts) :
    deriv (fun Ts ↦ log (2 * Ap * ts * exp ((-En) / (ks * Ts)))) Ts = En / (ks * Ts ^ 2) := by
  have hder : HasDerivAt (fun Ts ↦ log (2 * Ap * ts * exp ((-En) / (ks * Ts)))) _ Ts :=
    (((hasDerivAt_const _ (-En)).fun_div ((hasDerivAt_id' _).const_mul ks) (by positivity)).exp.const_mul (2 * Ap * ts)).log (by positivity)
  rw [hder.deriv]
  field_simp
  ring

/-- The exponent g − g/(1 + u) in the ratio of the removal at the hottest point to the removal at the midpoint temperature equals g·u/(1 + u). -/
theorem hottest_point_removal_exponent (g u : ℝ) (hg : 0 < g) (hu : 0 < u) :
    g - g / (1 + u) = g * u / (1 + u) := by
  field_simp
  ring

/-- The exponent g − g/(1 − u) in the ratio of the removal at the coldest point to the removal at the midpoint temperature equals −g·u/(1 − u). -/
theorem coldest_point_removal_exponent (g u : ℝ) (hg : 0 < g) (hu : 0 < u) (hne : 1 - u ≠ 0) :
    g - g / (1 - u) = (-g) * u / (1 - u) := by
  field_simp
  ring

/-- The exponent g·u/(1 + u) of the hottest point minus the exponent −g·u/(1 − u) of the coldest point, which is the logarithm of the ratio of their removals, equals 2·g·u/(1 − u²). -/
theorem hot_minus_cold_removal_exponent (g u : ℝ) (hg : 0 < g) (hu : 0 < u) (hne : 1 - u ≠ 0) (hne1 : 1 - u ^ 2 ≠ 0) :
    g * u / (1 + u) + g * u / (1 - u) = 2 * g * u / (1 - u ^ 2) := by
  field_simp
  ring

/-- The removal difference between the hottest and coldest points, divided by the removal at the midpoint temperature, has derivative 2·g with respect to u at u = 0. -/
theorem relative_removal_difference_derivative_at_zero (g : ℝ) (hg : 0 < g) :
    deriv (fun u ↦ exp (g * u / (1 + u)) - exp ((-g) * u / (1 - u))) 0 = 2 * g := by
  have hder : HasDerivAt (fun u ↦ exp (g * u / (1 + u)) - exp ((-g) * u / (1 - u))) _ 0 :=
    (((hasDerivAt_id' _).const_mul g).fun_div ((hasDerivAt_id' _).const_add 1) (by positivity)).exp.fun_sub (((hasDerivAt_id' _).const_mul (-g)).fun_div ((hasDerivAt_id' _).const_sub 1) (by positivity)).exp
  rw [hder.deriv]
  simp
  ring

/-- For Arrhenius coefficients of surface reaction and mass transfer, the overall coefficient ksurf·kmass/(ksurf + kmass) equals the reciprocal of the sum of the resistances 1/ksurf and 1/kmass. -/
theorem reaction_and_transport_coefficients_combine_in_series (Ts En Ems ks Ap Bp kmass ksurf : ℝ) (hTs : 0 < Ts) (hEn : 0 < En) (hEms : 0 < Ems)
    (hks : 0 < ks) (hAp : 0 < Ap) (hBp : 0 < Bp)
    (ekmass : kmass = Bp * exp ((-Ems) / (ks * Ts)))
    (eksurf : ksurf = Ap * exp ((-En) / (ks * Ts))) :
    ksurf * kmass / (ksurf + kmass) = 1 / (1 / ksurf + 1 / kmass) := by
  subst eksurf ekmass
  field_simp
  ring

end TemperatureSensitivityOfTheRemovalIn
